import Mathlib

/-!
# Jump conditions for a steady electron shock

Electrons flow steadily in one dimension through a thin shock, treated as a discontinuity. They are nondegenerate, with constant effective mass m and isotropic pressure nkT, where n is the density, T the electron temperature and k the Boltzmann constant. Heat flux and viscous stress vanish on both sides, and there is no generation or recombination. Field and relaxation terms stay bounded, so the fluxes of particles, momentum and energy are each equal before the shock (index 1) and behind it (index 2).

With v the mean velocity, M = v₁/√(5kT₁/(3m)) is the Mach number before the shock, us = v₂/v₁ is the velocity ratio and th = T₂/T₁ is the temperature ratio. The theorems take us = (M² + 3)/(4M²) and th = (5M² − 1)(M² + 3)/(16M²) as given.
-/

open Real

namespace JumpConditionsForASteadyElectron

/-- The velocity and temperature ratios of the shock satisfy the conservation of momentum flux, written here divided by m·n₁·v₁². -/
theorem shock_ratios_satisfy_momentum_condition (M th us : ℝ) (hM : 0 < M) (eth : th = (5 * M ^ 2 - 1) * (M ^ 2 + 3) / (16 * M ^ 2))
    (eus : us = (M ^ 2 + 3) / (4 * M ^ 2)) :
    us + 3 * th / (5 * M ^ 2 * us) = 1 + 3 / (5 * M ^ 2) := by
  subst eus eth
  field_simp
  ring

/-- The velocity and temperature ratios of the shock satisfy the conservation of energy flux, written here divided by ½·m·n₁·v₁³. -/
theorem shock_ratios_satisfy_energy_condition (M th us : ℝ) (hM : 0 < M) (eth : th = (5 * M ^ 2 - 1) * (M ^ 2 + 3) / (16 * M ^ 2))
    (eus : us = (M ^ 2 + 3) / (4 * M ^ 2)) :
    us ^ 2 + 3 * th / M ^ 2 = 1 + 3 / M ^ 2 := by
  subst eus eth
  field_simp
  ring

/-- The pressure ratio p₂/p₁ across the shock, expressed as th/us, equals (5M² − 1)/4. -/
theorem pressure_ratio_eq (M th us : ℝ) (hM : 0 < M) (eth : th = (5 * M ^ 2 - 1) * (M ^ 2 + 3) / (16 * M ^ 2))
    (eus : us = (M ^ 2 + 3) / (4 * M ^ 2)) :
    th / us = (5 * M ^ 2 - 1) / 4 := by
  subst eus eth
  field_simp
  ring

/-- The square of the Mach number behind the shock, formed with v₂ and T₂ and expressed as M²·us²/th, equals (M² + 3)/(5M² − 1). -/
theorem mach_number_behind_shock_sq_eq (M th us : ℝ) (hM : 0 < M) (hne : th ≠ 0) (hne1 : 5 * M ^ 2 - 1 ≠ 0)
    (eth : th = (5 * M ^ 2 - 1) * (M ^ 2 + 3) / (16 * M ^ 2))
    (eus : us = (M ^ 2 + 3) / (4 * M ^ 2)) :
    M ^ 2 * us ^ 2 / th = (M ^ 2 + 3) / (5 * M ^ 2 - 1) := by
  subst eus eth
  field_simp
  ring

end JumpConditionsForASteadyElectron
